import Mathlib

/-!
# Capillary pull-in of two resist lines: clamped root and pressure derivatives

Two long, parallel resist lines with rinse liquid between them bend towards each other as linearly elastic plates, each clamped at its root and free at its tip. The liquid fills the gap up to the tips, and the outer faces are dry. Only the pressure difference loads the lines.

H is the line height, z the height above the root, p the uniform inward pressure and D the bending stiffness per unit length of line. S is the undeformed gap. a and b are the inward tip deflections of the two lines; where only a appears, both lines have this deflection. G is the surface tension times the cosine of the contact angle, and k is the uniform pressure per tip deflection needed to hold a line bent. detJ is the determinant of the matrix of derivatives of the two unbalanced inward pressures, 2G/(S − a − b) − k·a and 2G/(S − a − b) − k·b, with respect to a and b.
-/

open Real

namespace CapillaryPullInOfTwoResist

/-- The deflection profile p((z − H)⁴ − H⁴ + 4H³z)/(24D) is zero at the root z = 0. -/
theorem deflection_zero_at_root (H p D : ℝ) (hH : 0 < H) (hp : 0 < p) (hD : 0 < D) :
    p * ((0 - H) ^ 4 - H ^ 4 + 4 * H ^ 3 * 0) / (24 * D) = 0 := by
  ring

/-- The derivative of the deflection profile with respect to z is zero at the root z = 0. -/
theorem slope_zero_at_root (H p D : ℝ) (hH : 0 < H) (hp : 0 < p) (hD : 0 < D) :
    deriv (fun z ↦ p * ((z - H) ^ 4 - H ^ 4 + 4 * H ^ 3 * z) / (24 * D)) 0 = 0 := by
  have hder : HasDerivAt (fun z ↦ p * ((z - H) ^ 4 - H ^ 4 + 4 * H ^ 3 * z) / (24 * D)) _ 0 :=
    ((((((hasDerivAt_id' _).sub_const H).fun_pow 4).sub_const (H ^ 4)).fun_add ((hasDerivAt_id' _).const_mul (4 * H ^ 3))).const_mul p).div_const (24 * D)
  rw [hder.deriv]
  ring

/-- The determinant of the derivatives of the two unbalanced pressures with respect to the two tip deflections is the product of −k and 4G/(S − a − b)² − k. -/
theorem det_of_pressure_derivatives_eq_product (S a b G k detJ : ℝ) (hS : 0 < S) (ha : 0 < a) (hb : 0 < b) (hG : 0 < G) (hk : 0 < k)
    (hne : S - a - b ≠ 0) (hne1 : (S - a - b) ^ 2 ≠ 0)
    (edetJ : detJ = deriv (fun a ↦ 2 * G / (S - a - b) - k * a) a * deriv (fun b ↦ 2 * G / (S - a - b) - k * b) b - deriv (fun b ↦ 2 * G / (S - a - b) - k * a) b * deriv (fun a ↦ 2 * G / (S - a - b) - k * b) a) :
    detJ = (-k) * (4 * G / (S - a - b) ^ 2 - k) := by
  subst edetJ
  have hder1 : HasDerivAt (fun a ↦ 2 * G / (S - a - b) - k * a) _ a :=
    ((hasDerivAt_const _ (2 * G)).fun_div (((hasDerivAt_id' _).const_sub S).sub_const b) hne).fun_sub ((hasDerivAt_id' _).const_mul k)
  have hder2 : HasDerivAt (fun b ↦ 2 * G / (S - a - b) - k * b) _ b :=
    ((hasDerivAt_const _ (2 * G)).fun_div ((hasDerivAt_id' _).const_sub (S - a)) hne).fun_sub ((hasDerivAt_id' _).const_mul k)
  have hder3 : HasDerivAt (fun b ↦ 2 * G / (S - a - b) - k * a) _ b :=
    ((hasDerivAt_const _ (2 * G)).fun_div ((hasDerivAt_id' _).const_sub (S - a)) hne).sub_const (k * a)
  have hder4 : HasDerivAt (fun a ↦ 2 * G / (S - a - b) - k * b) _ a :=
    ((hasDerivAt_const _ (2 * G)).fun_div (((hasDerivAt_id' _).const_sub S).sub_const b) hne).sub_const (k * b)
  rw [hder1.deriv, hder2.deriv, hder3.deriv, hder4.deriv]
  ring

/-- For equal tip deflections a, inserting the equilibrium value 2G/(a(S − 2a)) for k in 4G/(S − 2a)² − k gives 2G/(S − 2a)² times (4 − S/a). -/
theorem closing_mode_eigenvalue_at_equilibrium (S a G : ℝ) (hS : 0 < S) (ha : 0 < a) (hG : 0 < G) (hne : (S - 2 * a) ^ 2 ≠ 0)
    (hne1 : a * (S - 2 * a) ≠ 0) :
    4 * G / (S - 2 * a) ^ 2 - 2 * G / (a * (S - 2 * a)) = 2 * G / (S - 2 * a) ^ 2 * (4 - S / a) := by
  field_simp
  ring

end CapillaryPullInOfTwoResist
